import Mathlib

/-!
# Quantum RRK decay of a cluster: error propagation from two rates and comparison with the classical formula

A cluster is modelled as s identical oscillators sharing n quanta of energy ε, all distributions being equally probable. It dissociates at rate A whenever one designated oscillator holds at least m quanta. This gives the quantum RRK rate k = A·P, with P = ∏(n−m+j)/(n+j) over j = 1,…,s−1; classical RRK replaces each factor by 1−m/n.

Two rates k₁, k₂ at error-free energies n₁ε, n₂ε determine m and A. The symbols ga, gb are the sensitivities −∂ln P/∂m at n₁, n₂; ya, yb are the errors of ln k₁, ln k₂. To first order, δm = (yb−ya)/(ga−gb) and δln A = (ga·yb−gb·ya)/(ga−gb). The thermal rate at temperature T is K = A·exp(−bv·m), with bv = ε/(k_B·T).

In the last theorem, nv is the excess n−m above threshold, mv is m, and jv is j. The theorems take all their variables positive.
-/

open Real

namespace QuantumRrkDecayOfACluster

/-- For ga ≠ gb, the first-order shifts of the threshold and the log prefactor satisfy the linearized rate equation at the first energy: δln A − ga·δm = ya. -/
theorem parameter_shifts_reproduce_first_log_rate_error (ga gb ya yb : ℝ) (hga : 0 < ga) (hgb : 0 < gb) (hya : 0 < ya) (hyb : 0 < yb)
    (hne : ga - gb ≠ 0) :
    (ga * yb - gb * ya) / (ga - gb) - ga * (yb - ya) / (ga - gb) = ya := by
  field_simp
  ring

/-- For ga ≠ gb, the same shifts satisfy the linearized rate equation at the second energy: δln A − gb·δm = yb. -/
theorem parameter_shifts_reproduce_second_log_rate_error (ga gb ya yb : ℝ) (hga : 0 < ga) (hgb : 0 < gb) (hya : 0 < ya) (hyb : 0 < yb)
    (hne : ga - gb ≠ 0) :
    (ga * yb - gb * ya) / (ga - gb) - gb * (yb - ya) / (ga - gb) = yb := by
  field_simp
  ring

/-- For ga ≠ gb, the squared derivatives of the first-order error δln K = δln A − bv·δm with respect to ya and yb add up to ((ga − bv)² + (gb − bv)²)/(ga − gb)². -/
theorem sum_of_squared_sensitivities_of_log_thermal_rate (ga gb ya yb bv : ℝ) (hga : 0 < ga) (hgb : 0 < gb) (hya : 0 < ya) (hyb : 0 < yb)
    (hbv : 0 < bv) (hne : ga - gb ≠ 0) (hne1 : (ga - gb) ^ 2 ≠ 0) :
    (deriv (fun ya ↦ (ga * yb - gb * ya) / (ga - gb) - bv * (yb - ya) / (ga - gb)) ya) ^ 2 + (deriv (fun yb ↦ (ga * yb - gb * ya) / (ga - gb) - bv * (yb - ya) / (ga - gb)) yb) ^ 2 = ((ga - bv) ^ 2 + (gb - bv) ^ 2) / (ga - gb) ^ 2 := by
  have hder1 : HasDerivAt (fun ya ↦ (ga * yb - gb * ya) / (ga - gb) - bv * (yb - ya) / (ga - gb)) _ ya :=
    ((((hasDerivAt_id' _).const_mul gb).const_sub (ga * yb)).div_const (ga - gb)).fun_sub ((((hasDerivAt_id' _).const_sub yb).const_mul bv).div_const (ga - gb))
  have hder2 : HasDerivAt (fun yb ↦ (ga * yb - gb * ya) / (ga - gb) - bv * (yb - ya) / (ga - gb)) _ yb :=
    ((((hasDerivAt_id' _).const_mul ga).sub_const (gb * ya)).div_const (ga - gb)).fun_sub ((((hasDerivAt_id' _).sub_const ya).const_mul bv).div_const (ga - gb))
  rw [hder1.deriv, hder2.deriv]
  field_simp
  ring

/-- For 0 < m < n, the j-th quantum RRK factor (n−m+j)/(n+j) divided by the classical factor 1 − m/n equals 1 + jm/((n−m)(n+j)). -/
theorem ratio_of_quantum_to_classical_rrk_factor (nv mv jv : ℝ) (hnv : 0 < nv) (hmv : 0 < mv) (hjv : 0 < jv)
    (hne : 1 - mv / (nv + mv) ≠ 0) :
    (nv + jv) / (nv + mv + jv) / (1 - mv / (nv + mv)) = 1 + jv * mv / (nv * (nv + mv + jv)) := by
  grind

end QuantumRrkDecayOfACluster
